import Mathlib

/-!
# Exergy recovered by a coolant stream from a chip at its temperature limit

A chip with junction temperature limit Th heats a steady coolant stream of heat capacity rate C through a thermal resistance R spread evenly along the flow, without lengthwise conduction. The coolant enters at Ti and leaves at Tout; s is the fractional distance from the inlet, and ns = 1/(RC) is the number of transfer units. With the whole junction at Th, the coolant temperature T obeys dT/ds = ns·(Th − T).

The surroundings are at T₀, and temperatures are absolute. Define rs = √(Th/T₀) and ws = ½·ln[(Th − Ti)/(Th − Tout)]. Optimising Ti at fixed ws gives the largest exergy flow 2·C·T₀·(rs·sinh u − u), where u = ½·ln(Tout/Ti) = arsinh(rs·sinh ws) − ws. In the expansion of rs·sinh u − u in ws, the coefficient of ws⁵ is rs·(rs − 1)²/120 times a polynomial in rs. The theorems check calculus and algebra steps of this derivation.
-/

open Real

namespace ExergyRecoveredByACoolantStream

/-- The coolant temperature profile T(s) = Th − (Th − Ti)·exp(−ns·s) satisfies the energy balance dT/ds = ns·(Th − T) for a junction held everywhere at Th. -/
theorem exponential_coolant_profile_satisfies_energy_balance (Th Ti ns s : ℝ) (hTh : 0 < Th) (hTi : 0 < Ti) (hns : 0 < ns) (hs : 0 < s) :
    deriv (fun s ↦ Th - (Th - Ti) * exp ((-ns) * s)) s = ns * (Th - (Th - (Th - Ti) * exp ((-ns) * s))) := by
  have hder : HasDerivAt (fun s ↦ Th - (Th - Ti) * exp ((-ns) * s)) _ s :=
    (((hasDerivAt_id' _).const_mul (-ns)).exp.const_mul (Th - Ti)).const_sub Th
  rw [hder.deriv]
  ring

/-- The function u = arsinh(rs·sinh ws) − ws, half the logarithm of the outlet-to-inlet temperature ratio at the optimum, has derivative rs − 1 with respect to ws at ws = 0. -/
theorem optimal_half_log_temperature_ratio_slope_at_zero (rs : ℝ) (hrs : 0 < rs) :
    deriv (fun ws ↦ arsinh (rs * sinh ws) - ws) 0 = rs - 1 := by
  have hder : HasDerivAt (fun ws ↦ arsinh (rs * sinh ws) - ws) _ 0 :=
    ((hasDerivAt_id' _).sinh.const_mul rs).arsinh.fun_sub (hasDerivAt_id' _)
  rw [hder.deriv]
  norm_num

/-- The polynomial (rs + 1)(9rs² − 1) − 10rs(rs² − 1) + (rs − 1)³, which appears in the ws⁵ coefficient of the largest exergy flow, equals 2(3rs² + 6rs − 1). -/
theorem fifth_order_exergy_polynomial_simplifies (rs : ℝ) (hrs : 0 < rs) :
    (rs + 1) * (9 * rs ^ 2 - 1) - 10 * rs * (rs ^ 2 - 1) + (rs - 1) ^ 3 = 2 * (3 * rs ^ 2 + 6 * rs - 1) := by
  ring

end ExergyRecoveredByACoolantStream
